import Mathlib

/-!
# Generation through metal centres in a silicon depletion layer

Independent metal centres, each with one level in the gap, generate current in the depletion layer of a reverse-biased silicon diode. A full centre emits its electron to the conduction band at rate a; an empty centre emits a hole to the valence band at rate b. Both rates are constant. The fraction of full centres is f0 at time zero, and t is the time since then.

Where free carriers remain, u is the rate at which an empty centre captures an electron and v the rate at which a full centre captures a hole.

For full depletion and fixed capture coefficients c_n (electrons) and c_p (holes), the largest centre concentration that a current budget permits is its minimum over level energies times cosh(x − y). Here x = (E_t − E_i)/kT, with E_t the level energy and E_i the intrinsic Fermi energy, and y = ½ ln(c_p/c_n) is the value of x at the minimum.
-/

open Real

namespace GenerationThroughMetalCentresInA

/-- Without free carriers, the occupancy that relaxes exponentially from f0 to b/(a + b) at the rate a + b satisfies the rate equation: its time derivative is hole emission from empty centres minus electron emission from full ones. -/
theorem depleted_occupancy_satisfies_rate_equation (a b t f0 : ℝ) (ha : 0 < a) (hb : 0 < b) (ht : 0 < t) (hf0 : 0 < f0) :
    deriv (fun t ↦ b / (a + b) + (f0 - b / (a + b)) * exp ((-(a + b)) * t)) t = b * (1 - (b / (a + b) + (f0 - b / (a + b)) * exp ((-(a + b)) * t))) - a * (b / (a + b) + (f0 - b / (a + b)) * exp ((-(a + b)) * t)) := by
  have hder : HasDerivAt (fun t ↦ b / (a + b) + (f0 - b / (a + b)) * exp ((-(a + b)) * t)) _ t :=
    (((hasDerivAt_id' _).const_mul (-(a + b))).exp.const_mul (f0 - b / (a + b))).const_add (b / (a + b))
  rw [hder.deriv]
  field_simp
  ring

/-- For positive x and y, the logarithm of the permitted concentration relative to its minimum, ln cosh(x − y), has the derivative tanh(x − y) with respect to the reduced level energy x. -/
theorem log_slope_of_concentration_limit_eq_tanh (x y : ℝ) (hx : 0 < x) (hy : 0 < y) :
    deriv (fun x ↦ log (cosh (x - y))) x = tanh (x - y) := by
  have hder : HasDerivAt (fun x ↦ log (cosh (x - y))) _ x :=
    ((hasDerivAt_id' _).sub_const y).cosh.log (by positivity)
  rw [hder.deriv]
  rw [Real.tanh_eq_sinh_div_cosh]
  field_simp

/-- At the occupancy (u + b)/(a + b + u + v), electron emission minus electron capture, per centre, equals (ab − uv)/(a + b + u + v). -/
theorem net_generation_per_centre_with_residual_carriers (a b u v : ℝ) (ha : 0 < a) (hb : 0 < b) (hu : 0 < u) (hv : 0 < v) :
    a * (u + b) / (a + b + u + v) - u * (1 - (u + b) / (a + b + u + v)) = (a * b - u * v) / (a + b + u + v) := by
  field_simp
  ring

end GenerationThroughMetalCentresInA
